import Mathlib

/-!
# Reaction extent in silane decomposition with inert gas

Silane decomposes by SiH₄(g) = Si(s) + 2 H₂(g) at constant temperature, in an ideal gas mixture with an inert gas. Silicon is a pure solid of activity 1. Amounts and the extent x are in mol. The starting amounts are s + 1 of silane and hh of hydrogen; w is the amount of inert gas. At extent x there are nS of silane, nH of hydrogen and Nt of gas in total. The pressure divided by the standard pressure is p. The standard chemical potentials of silane, hydrogen and silicon, divided by RT, are gS, gH and gSi. Qt is the derivative of the reaction Gibbs energy over RT with respect to x.

For a general reaction with two reacting gases, v1 and v2 are their stoichiometric coefficients (negative for reactants), m1 and m2 their amounts, m3 the amount of inert gas, Ms = m1 + m2 + m3 and dv = v1 + v2.
-/

open Real

namespace ReactionExtentInSilaneDecompositionWith

/-- At fixed pressure and amount of inert gas, the derivative of the reaction Gibbs energy over RT with respect to the extent is 1/nS + 4/nH − 1/Nt. -/
theorem deriv_reaction_gibbs_energy_wrt_extent (s hh w p gS gH gSi x nH nS Nt Qt : ℝ) (hs : 0 < s) (hhh : 0 < hh) (hw : 0 < w)
    (hp : 0 < p) (hgS : 0 < gS) (hgH : 0 < gH) (hgSi : 0 < gSi) (hx : 0 < x) (hne : nS ≠ 0)
    (hne1 : Nt ≠ 0) (hne2 : s + 1 - x + (hh + 2 * x) + w ≠ 0) (enH : nH = hh + 2 * x)
    (enS : nS = s + 1 - x) (eNt : Nt = nS + nH + w) (eQt : Qt = 1 / nS + 4 / nH - 1 / Nt) :
    deriv (fun x ↦ gSi + 2 * gH - gS + 2 * log ((hh + 2 * x) * p / (s + 1 - x + (hh + 2 * x) + w)) - log ((s + 1 - x) * p / (s + 1 - x + (hh + 2 * x) + w))) x = Qt := by
  subst eQt eNt enS enH
  have hder : HasDerivAt (fun x ↦ gSi + 2 * gH - gS + 2 * log ((hh + 2 * x) * p / (s + 1 - x + (hh + 2 * x) + w)) - log ((s + 1 - x) * p / (s + 1 - x + (hh + 2 * x) + w))) _ x :=
    ((((((((hasDerivAt_id' _).const_mul 2).const_add hh).mul_const p).fun_div ((((hasDerivAt_id' _).const_sub (s + 1)).fun_add (((hasDerivAt_id' _).const_mul 2).const_add hh)).add_const w) hne2).log (by positivity)).const_mul 2).const_add (gSi + 2 * gH - gS)).fun_sub (((((hasDerivAt_id' _).const_sub (s + 1)).mul_const p).fun_div ((((hasDerivAt_id' _).const_sub (s + 1)).fun_add (((hasDerivAt_id' _).const_mul 2).const_add hh)).add_const w) hne2).log (by positivity))
  rw [hder.deriv]
  field_simp
  ring

/-- For two reacting gases and an inert gas, the expression v1²/m1 + v2²/m2 − dv²/Ms equals a sum of three squares, each weighted with the amount of one gas. -/
theorem extent_derivative_eq_weighted_sum_of_squares (v1 v2 m1 m2 m3 Ms dv : ℝ) (hm1 : 0 < m1) (hm2 : 0 < m2) (hm3 : 0 < m3)
    (eMs : Ms = m1 + m2 + m3) (edv : dv = v1 + v2) :
    v1 ^ 2 / m1 + v2 ^ 2 / m2 - dv ^ 2 / Ms = m1 * (v1 / m1 - dv / Ms) ^ 2 + m2 * (v2 / m2 - dv / Ms) ^ 2 + m3 * (dv / Ms) ^ 2 := by
  subst edv eMs
  field_simp
  ring

/-- If the pressure in units of the standard pressure equals the total gas amount in mol, as it does at one particular fixed volume, the total amount cancels from the reaction Gibbs energy over RT. Of the gas amounts, only those of silane and hydrogen remain in it. -/
theorem reaction_gibbs_energy_without_inert_gas_at_fixed_volume (s hh w gS gH gSi x nH nS Nt : ℝ) (hs : 0 < s) (hhh : 0 < hh) (hw : 0 < w) (hgS : 0 < gS)
    (hgH : 0 < gH) (hgSi : 0 < gSi) (hx : 0 < x) (hne : s + 1 - x + (hh + 2 * x) + w ≠ 0)
    (enH : nH = hh + 2 * x) (enS : nS = s + 1 - x) (eNt : Nt = nS + nH + w) :
    gSi + 2 * gH - gS + 2 * log ((hh + 2 * x) * Nt / (s + 1 - x + (hh + 2 * x) + w)) - log ((s + 1 - x) * Nt / (s + 1 - x + (hh + 2 * x) + w)) = gSi + 2 * gH - gS + 2 * log nH - log nS := by
  subst eNt enS enH
  field_simp

end ReactionExtentInSilaneDecompositionWith
